import Mathlib

/-!
# Rayleigh number of a gas gap between a hot susceptor and a cooler showerhead

N₂ fills the gap of height H between a susceptor at temperature T_h and a cooler showerhead at T_c above it. The gas is ideal, with constant specific heat capacity; its viscosity and thermal conductivity both vary as temperature to the power w. With properties taken at the mean temperature (T_h + T_c)/2, the Rayleigh number is Ra ∝ p²H³(T_h − T_c)/(T_h + T_c)^(3+2w). Its logarithmic slope at fixed p, H and T_c is ∂ln Ra/∂T_h = 1/(T_h − T_c) − (3 + 2w)/(T_h + T_c), which is taken as given here.

In the theorems, T is the absolute gas temperature, p the pressure, M the molar mass and Rg the gas constant, so the density is pM/(Rg·T). C is the showerhead temperature T_c and d the temperature difference T_h − T_c, so C + d = T_h and 2C + d = T_h + T_c.
-/

open Real

namespace RayleighNumberOfAGasGap

/-- For an ideal gas of density ρ = pM/(Rg·T), the thermal expansion coefficient at constant pressure, −(∂ρ/∂T)/ρ, equals 1/T. -/
theorem ideal_gas_expansion_coefficient_eq_inverse_temperature (T M p Rg : ℝ) (hT : 0 < T) (hM : 0 < M) (hp : 0 < p) (hRg : 0 < Rg) :
    (-deriv (fun T ↦ p * M / (Rg * T)) T) / (p * M / (Rg * T)) = 1 / T := by
  have hder : HasDerivAt (fun T ↦ p * M / (Rg * T)) _ T :=
    (hasDerivAt_const _ (p * M)).fun_div ((hasDerivAt_id' _).const_mul Rg) (by positivity)
  rw [hder.deriv]
  field_simp
  ring

/-- For T_h > T_c > 0 and w > 0, the expression 1/(T_h − T_c) − (3 + 2w)/(T_h + T_c) for the logarithmic slope of the Rayleigh number equals ((4 + 2w)T_c − (2 + 2w)T_h)/((T_h − T_c)(T_h + T_c)). -/
theorem rayleigh_log_slope_as_single_fraction (d C w : ℝ) (hd : 0 < d) (hC : 0 < C) (hw : 0 < w) :
    1 / d - (3 + 2 * w) / (2 * C + d) = ((4 + 2 * w) * C - (2 + 2 * w) * (C + d)) / (d * (2 * C + d)) := by
  field_simp
  ring

end RayleighNumberOfAGasGap
